import Mathlib

/-!
# Error propagation from dipole spectra to the quartic stiffness of a moiré minimum

Interacting carriers of effective mass m sit in a moiré minimum with potential ½mω₀²r² + b r³cos 3θ + a r⁴; their interaction depends only on relative positions. The dipole spectrum has two lines with excitation energies p1, p2 and strengths u1, u2 (squared dipole matrix elements of the summed carrier positions, added over both in-plane polarisations). ms2 is the sum of energy times strength, and qs2 is the sum of energy cubed times strength, divided by ms2.

For two and three carriers, j2 and j3 are the values of this ratio, and t2 and t3 the mean-square radii per carrier, measured from the minimum. Their standard errors are v2, v3 for the ratios and z2, z3 for the radii, all errors being independent. In this model the ratio is linear in the mean-square radius, with slope kl = 8ħ²a/m.
-/

open Real

namespace ErrorPropagationFromDipoleSpectraTo

/-- The derivative of the ratio of the cubic to the linear energy-weighted sum with respect to the strength u1 of one line is p1 (p1² − qs2) / ms2. -/
theorem deriv_sum_ratio_wrt_strength (p1 p2 u1 u2 ms2 qs2 : ℝ) (hp1 : 0 < p1) (hp2 : 0 < p2) (hu1 : 0 < u1) (hu2 : 0 < u2)
    (ems2 : ms2 = p1 * u1 + p2 * u2) (eqs2 : qs2 = (p1 ^ 3 * u1 + p2 ^ 3 * u2) / ms2) :
    deriv (fun u1 ↦ (p1 ^ 3 * u1 + p2 ^ 3 * u2) / (p1 * u1 + p2 * u2)) u1 = p1 * (p1 ^ 2 - qs2) / ms2 := by
  subst eqs2 ems2
  have hder : HasDerivAt (fun u1 ↦ (p1 ^ 3 * u1 + p2 ^ 3 * u2) / (p1 * u1 + p2 * u2)) _ u1 :=
    (((hasDerivAt_id' _).const_mul (p1 ^ 3)).add_const (p2 ^ 3 * u2)).fun_div (((hasDerivAt_id' _).const_mul p1).add_const (p2 * u2)) (by positivity)
  rw [hder.deriv]
  field_simp

/-- The derivative of the ratio of the cubic to the linear energy-weighted sum with respect to the excitation energy p1 of one line is u1 (3 p1² − qs2) / ms2. -/
theorem deriv_sum_ratio_wrt_energy (p1 p2 u1 u2 ms2 qs2 : ℝ) (hp1 : 0 < p1) (hp2 : 0 < p2) (hu1 : 0 < u1) (hu2 : 0 < u2)
    (ems2 : ms2 = p1 * u1 + p2 * u2) (eqs2 : qs2 = (p1 ^ 3 * u1 + p2 ^ 3 * u2) / ms2) :
    deriv (fun p1 ↦ (p1 ^ 3 * u1 + p2 ^ 3 * u2) / (p1 * u1 + p2 * u2)) p1 = u1 * (3 * p1 ^ 2 - qs2) / ms2 := by
  subst eqs2 ems2
  have hder : HasDerivAt (fun p1 ↦ (p1 ^ 3 * u1 + p2 ^ 3 * u2) / (p1 * u1 + p2 * u2)) _ p1 :=
    ((((hasDerivAt_id' _).fun_pow 3).mul_const u1).add_const (p2 ^ 3 * u2)).fun_div (((hasDerivAt_id' _).mul_const u1).add_const (p2 * u2)) (by positivity)
  rw [hder.deriv]
  field_simp
  ring

/-- The first-order squared standard error of the slope kl, added up from the independent errors of both ratios and both mean-square radii, is (v2² + v3² + kl² (z2² + z3²)) / (t3 − t2)². -/
theorem slope_variance_from_ratio_and_radius_errors (t2 t3 j2 j3 v2 v3 z2 z3 kl : ℝ) (ht2 : 0 < t2) (ht3 : 0 < t3) (hj2 : 0 < j2)
    (hj3 : 0 < j3) (hv2 : 0 < v2) (hv3 : 0 < v3) (hz2 : 0 < z2) (hz3 : 0 < z3)
    (hne : t3 - t2 ≠ 0) (hne1 : (t3 - t2) ^ 2 ≠ 0) (ekl : kl = (j3 - j2) / (t3 - t2)) :
    (deriv (fun j2 ↦ (j3 - j2) / (t3 - t2)) j2) ^ 2 * v2 ^ 2 + (deriv (fun j3 ↦ (j3 - j2) / (t3 - t2)) j3) ^ 2 * v3 ^ 2 + (deriv (fun t2 ↦ (j3 - j2) / (t3 - t2)) t2) ^ 2 * z2 ^ 2 + (deriv (fun t3 ↦ (j3 - j2) / (t3 - t2)) t3) ^ 2 * z3 ^ 2 = (v2 ^ 2 + v3 ^ 2 + kl ^ 2 * (z2 ^ 2 + z3 ^ 2)) / (t3 - t2) ^ 2 := by
  subst ekl
  have hder1 : HasDerivAt (fun j2 ↦ (j3 - j2) / (t3 - t2)) _ j2 :=
    ((hasDerivAt_id' _).const_sub j3).div_const (t3 - t2)
  have hder2 : HasDerivAt (fun j3 ↦ (j3 - j2) / (t3 - t2)) _ j3 :=
    ((hasDerivAt_id' _).sub_const j2).div_const (t3 - t2)
  have hder3 : HasDerivAt (fun t2 ↦ (j3 - j2) / (t3 - t2)) _ t2 :=
    (hasDerivAt_const _ (j3 - j2)).fun_div ((hasDerivAt_id' _).const_sub t3) hne
  have hder4 : HasDerivAt (fun t3 ↦ (j3 - j2) / (t3 - t2)) _ t3 :=
    (hasDerivAt_const _ (j3 - j2)).fun_div ((hasDerivAt_id' _).sub_const t2) hne
  rw [hder1.deriv, hder2.deriv, hder3.deriv, hder4.deriv]
  field_simp
  ring

end ErrorPropagationFromDipoleSpectraTo
